import Mathlib

/-!
# Entropy and Cooling of a Curie Paramagnet

A uniform paramagnetic needle of fixed volume, without a demagnetising field, obeys the Curie law M = Cc·H/T and has the heat capacity b/T² per unit volume at constant magnetisation. Here M is the magnetisation, H the magnetic field in the needle, T the temperature, Cc the Curie constant, b a positive constant and mu the vacuum permeability μ₀. The energy per unit volume is en = e0 − b/T, with e0 a constant. The entropy per unit volume, up to an additive constant, is taken as −(e0 − en)²/(2b) − mu·M²/(2Cc).

In the last theorem the needle is thermally isolated at temperature T in the field H and demagnetised reversibly to zero field. Its final temperature is taken as T·√(b/(b + mu·Cc·H²)).
-/

open Real

namespace EntropyAndCoolingOfACurie

/-- The derivative of the entropy density with respect to the energy density at constant magnetisation, taken at the energy density e0 − b/T, is 1/T. -/
theorem deriv_entropy_energy_eq_inv_temperature (T M Cc b mu e0 : ℝ) (hT : 0 < T) (hM : 0 < M) (hCc : 0 < Cc) (hb : 0 < b) (hmu : 0 < mu)
    (he0 : 0 < e0) :
    deriv (fun en ↦ (-(e0 - en) ^ 2) / (2 * b) - mu * M ^ 2 / (2 * Cc)) (e0 - b / T) = 1 / T := by
  have hder : HasDerivAt (fun en ↦ (-(e0 - en) ^ 2) / (2 * b) - mu * M ^ 2 / (2 * Cc)) _ (e0 - b / T) :=
    ((((hasDerivAt_id' _).const_sub e0).fun_pow 2).fun_neg.div_const (2 * b)).sub_const (mu * M ^ 2 / (2 * Cc))
  rw [hder.deriv]
  grind

/-- The derivative of the entropy density with respect to the magnetisation at constant energy density, taken at the Curie-law magnetisation Cc·H/T, is −mu·H/T. -/
theorem deriv_entropy_magnetisation_eq_neg_field_div_temperature (T H Cc b mu en e0 : ℝ) (hT : 0 < T) (hH : 0 < H) (hCc : 0 < Cc) (hb : 0 < b)
    (hmu : 0 < mu) (hen : 0 < en) (he0 : 0 < e0) :
    deriv (fun M ↦ (-(e0 - en) ^ 2) / (2 * b) - mu * M ^ 2 / (2 * Cc)) (Cc * H / T) = (-mu) * H / T := by
  have hder : HasDerivAt (fun M ↦ (-(e0 - en) ^ 2) / (2 * b) - mu * M ^ 2 / (2 * Cc)) _ (Cc * H / T) :=
    ((((hasDerivAt_id' _).fun_pow 2).const_mul mu).div_const (2 * Cc)).const_sub ((-(e0 - en) ^ 2) / (2 * b))
  rw [hder.deriv]
  grind

/-- For demagnetisation to zero field, the derivative of the logarithm of the final temperature with respect to the starting temperature, multiplied by the starting temperature, is 1 at fixed starting field. -/
theorem log_deriv_final_temperature_starting_temperature_eq_one (T H Cc b mu : ℝ) (hT : 0 < T) (hH : 0 < H) (hCc : 0 < Cc) (hb : 0 < b) (hmu : 0 < mu) :
    T * deriv (fun T ↦ log (T * √(b / (b + mu * Cc * H ^ 2)))) T = 1 := by
  have hder : HasDerivAt (fun T ↦ log (T * √(b / (b + mu * Cc * H ^ 2)))) _ T :=
    ((hasDerivAt_id' _).mul_const (√(b / (b + mu * Cc * H ^ 2)))).log (by positivity)
  rw [hder.deriv]
  field_simp

end EntropyAndCoolingOfACurie
